import Mathlib

/-!
# Scale length and barrier lowering in a bulk MOSFET

An n-channel MOSFET in subthreshold has a flat gate insulator on a depletion layer of constant depth W, with uniform permittivities, fixed depletion charge and no mobile charge. The slowest potential mode varies along the channel as exp(±πy/s), where s is the scale length. For a thin insulator, s ≈ W + r·t + (π²/(3s²))·r(1 − r²)t³, where r is the semiconductor permittivity divided by that of the insulator and t is the insulator thickness.

In the second theorem t is instead the equivalent oxide thickness, and e1, e2, e3 are the relative permittivities of semiconductor, insulator and reference oxide; the insulator thickness is t·e2/e3.

In the third, z is the channel length and g = 1/(2 cosh(πz/(2s))) is the fall of the electron barrier per elementary charge and per small rise in interface potential at the drain end, for this mode alone and initially equal end potentials.
-/

open Real

namespace ScaleLengthAndBarrierLoweringIn

/-- The factor r(1 − r²)t³ in the scale-length correction equals a(t² − a²), where a = r·t is the insulator thickness multiplied by the permittivity ratio. -/
theorem cubic_correction_factor_in_scaled_thickness (r t : ℝ) (hr : 0 < r) (ht : 0 < t) :
    r * (1 - r ^ 2) * t ^ 3 = r * t * (t ^ 2 - (r * t) ^ 2) := by
  ring

/-- Expressed through the equivalent oxide thickness t, the same factor of the scale-length correction equals e1·t³(e2² − e1²)/e3³. -/
theorem cubic_correction_factor_in_equivalent_oxide_thickness (t e1 e2 e3 : ℝ) (ht : 0 < t) (he1 : 0 < e1) (he2 : 0 < e2) (he3 : 0 < e3) :
    e1 / e2 * (1 - (e1 / e2) ^ 2) * (t * e2 / e3) ^ 3 = e1 * t ^ 3 * (e2 ^ 2 - e1 ^ 2) / e3 ^ 3 := by
  field_simp

/-- At fixed channel length z, the derivative of ln g with respect to the scale length s is (πz/(2s²))·tanh(πz/(2s)). -/
theorem deriv_log_barrier_lowering_wrt_scale_length (s z : ℝ) (hs : 0 < s) (hz : 0 < z) :
    deriv (fun s ↦ log (1 / (2 * cosh (π * z / (2 * s))))) s = π * z / (2 * s ^ 2) * tanh (π * z / (2 * s)) := by
  have hder : HasDerivAt (fun s ↦ log (1 / (2 * cosh (π * z / (2 * s))))) _ s :=
    ((hasDerivAt_const _ 1).fun_div (((hasDerivAt_const _ (π * z)).fun_div ((hasDerivAt_id' _).const_mul 2) (by positivity)).cosh.const_mul 2) (by positivity)).log (by positivity)
  rw [hder.deriv]
  simp only [Real.sinh_eq, Real.cosh_eq, Real.tanh_eq_sinh_div_cosh]
  field_simp
  ring

end ScaleLengthAndBarrierLoweringIn
